import Mathlib

/-!
# Locating breakdown spots in a transistor's gate dielectric from terminal currents

A conducting spot in the gate dielectric of a transistor draws current from the channel, with source and drain both grounded. The channel is a uniform ohmic sheet of length Ls and resistance per unit length rs, in series with the source and drain extension resistances Ra and Rb. Current leaves the sheet only through the dielectric. A spot at distance x0 from the source end of the channel then draws the fraction (Ra + rs·x0)/(Ra + Rb + rs·Ls) of its current from the drain.

ks is the channel's share of the total resistance, and xst is the position Ra·Ls/(Ra + Rb). When a second spot forms at x2 and draws the current I2, the current of the first spot, at x0, rises by dl. F1s and F2s are the drain fractions of the first and second spot. t is the separation along the channel of two independent, uniformly distributed spots.
-/

open Real

namespace LocatingBreakdownSpotsInATransistor

/-- The apparent spot position, which is the channel length times the drain fraction, equals xst plus ks times the displacement of the true position from xst. -/
theorem apparent_position_contracted_toward_fixed_point (x0 Ls rs Ra Rb ks xst : ℝ) (hx0 : 0 < x0) (hLs : 0 < Ls) (hrs : 0 < rs) (hRa : 0 < Ra)
    (hRb : 0 < Rb) (eks : ks = rs * Ls / (Ra + Rb + rs * Ls))
    (exst : xst = Ra * Ls / (Ra + Rb)) :
    Ls * (Ra + rs * x0) / (Ra + Rb + rs * Ls) = xst + ks * (x0 - xst) := by
  subst exst eks
  field_simp
  ring

/-- If the first spot's current rises by dl when the second spot forms, the position calculated from the increments of the terminal currents differs from the second spot's true position by (x0 − x2)·dl/(I2 + dl). -/
theorem second_spot_position_error_from_first_current_rise (x0 Ls rs Ra Rb x2 I2 dl F1s F2s : ℝ) (hx0 : 0 < x0) (hLs : 0 < Ls) (hrs : 0 < rs)
    (hRa : 0 < Ra) (hRb : 0 < Rb) (hx2 : 0 < x2) (hI2 : 0 < I2) (hdl : 0 < dl)
    (eF1s : F1s = (Ra + rs * x0) / (Ra + Rb + rs * Ls))
    (eF2s : F2s = (Ra + rs * x2) / (Ra + Rb + rs * Ls)) :
    ((F2s * I2 + F1s * dl) / (I2 + dl) * (Ra + Rb + rs * Ls) - Ra) / rs - x2 = (x0 - x2) * dl / (I2 + dl) := by
  subst eF2s eF1s
  field_simp
  ring

/-- Minus the derivative with respect to t of (1 − t/Ls)², the probability of a separation larger than t, is the probability density 2(1 − t/Ls)/Ls. -/
theorem separation_density_from_exceedance_probability (Ls t : ℝ) (hLs : 0 < Ls) (ht : 0 < t) :
    -deriv (fun t ↦ (1 - t / Ls) ^ 2) t = 2 * (1 - t / Ls) / Ls := by
  have hder : HasDerivAt (fun t ↦ (1 - t / Ls) ^ 2) _ t :=
    (((hasDerivAt_id' _).div_const Ls).const_sub 1).fun_pow 2
  rw [hder.deriv]
  ring

end LocatingBreakdownSpotsInATransistor
